import Mathlib

/-!
# Recalescence of an undercooled solder bump

A liquid solder bump, modelled as a material with one melting temperature Tm, starts to freeze at the uniform temperature Tm − D, where D > 0 is the undercooling. Pressure is constant and no heat is lost, so the enthalpy is conserved. The specific heats cl of the liquid and cs of the solid are constant, and L is the latent heat per mass at Tm. For a solid mass fraction f, cf is the specific heat of the solid–liquid mixture, Tf the uniform temperature at which the bump has its initial enthalpy, and LT the latent heat at Tf. In the case with a pad, the pad warms with the bump from Tm − D to Tm, and no heat leaves the pair. Then b is the heat capacity of the pad per mass of bump, and fp is the solid mass fraction reached at Tm.
-/

open Real

namespace RecalescenceOfAnUndercooledSolderBump

/-- At constant enthalpy, the derivative of the bump's temperature with respect to the solid mass fraction is the latent heat at the current temperature divided by the specific heat of the mixture. -/
theorem deriv_temperature_eq_latent_heat_div_specific_heat (cl cs L D f Tm cf Tf LT : ℝ) (hcl : 0 < cl) (hcs : 0 < cs) (hL : 0 < L) (hD : 0 < D)
    (hf : 0 < f) (hTm : 0 < Tm) (hne : cf ≠ 0) (hne1 : (1 - f) * cl + f * cs ≠ 0)
    (ecf : cf = (1 - f) * cl + f * cs) (eTf : Tf = Tm - (cl * D - f * L) / cf)
    (eLT : LT = L - (cl - cs) * (Tm - Tf)) :
    deriv (fun f ↦ Tm - (cl * D - f * L) / ((1 - f) * cl + f * cs)) f = LT / cf := by
  subst eLT eTf ecf
  have hder : HasDerivAt (fun f ↦ Tm - (cl * D - f * L) / ((1 - f) * cl + f * cs)) _ f :=
    ((((hasDerivAt_id' _).mul_const L).const_sub (cl * D)).fun_div ((((hasDerivAt_id' _).const_sub 1).mul_const cl).fun_add ((hasDerivAt_id' _).mul_const cs)) hne1).const_sub Tm
  rw [hder.deriv]
  field_simp
  ring

/-- At constant enthalpy, the latent heat at the current temperature equals the latent heat at the nucleation temperature times the specific heat of the liquid, divided by that of the mixture. -/
theorem latent_heat_along_constant_enthalpy_path (cl cs L D f Tm cf Tf LT : ℝ) (hcl : 0 < cl) (hcs : 0 < cs) (hL : 0 < L) (hD : 0 < D)
    (hf : 0 < f) (hTm : 0 < Tm) (hne : cf ≠ 0) (ecf : cf = (1 - f) * cl + f * cs)
    (eTf : Tf = Tm - (cl * D - f * L) / cf) (eLT : LT = L - (cl - cs) * (Tm - Tf)) :
    LT = cl * (L - (cl - cs) * D) / cf := by
  subst eLT eTf ecf
  grind

/-- The temperature that the enthalpy balance gives for a fully solid bump is the nucleation temperature plus the latent heat at nucleation divided by the specific heat of the solid. -/
theorem temperature_of_fully_frozen_bump (cl cs L D Tm : ℝ) (hcl : 0 < cl) (hcs : 0 < cs) (hL : 0 < L) (hD : 0 < D) (hTm : 0 < Tm)
    (hne : (1 - 1) * cl + 1 * cs ≠ 0) :
    Tm - (cl * D - 1 * L) / ((1 - 1) * cl + 1 * cs) = Tm - D + (L - (cl - cs) * D) / cs := by
  field_simp
  ring

/-- For the solid mass fraction fp = (cl + b)·D/L, the heat released by freezing this fraction at the nucleation temperature equals the heat needed to warm the resulting mixture and the pad by the undercooling D. -/
theorem heat_balance_at_nucleation_with_pad (cl cs L D b fp : ℝ) (hcl : 0 < cl) (hcs : 0 < cs) (hL : 0 < L) (hD : 0 < D) (hb : 0 < b)
    (efp : fp = (cl + b) * D / L) :
    fp * (L - (cl - cs) * D) = ((1 - fp) * cl + fp * cs + b) * D := by
  subst efp
  field_simp
  ring

end RecalescenceOfAnUndercooledSolderBump
